import Mathlib

/-!
# Slip across a columnar grain in a thin film

A film of thickness hs lies on a substrate and has a free upper surface. In one of its columnar grains, a dislocation loop crosses a slip plane that runs from the free surface to the interface, inclined at the angle phi to the film plane. The slipped area is a rectangle: ds is its width, parallel to the film plane, and ss is its length down the slope. Dislocation lines remain at the interface and at the two side boundaries, but not at the free surface. Each line, including the moving front, has the energy Ws per length. The front starts at one side boundary and has advanced by the distance eta. A uniform stress drives the slip. At the threshold, its work over the whole rectangle equals the energy of the lines left behind, so its work per slipped area is Ws · (1/ss + 2/ds).
-/

open Real

namespace SlipAcrossAColumnarGrainIn

/-- The length of dislocation line left behind per slipped area is the sum of a film-thickness term, sin phi / hs, and a grain-width term, 2 / ds. -/
theorem line_length_per_slipped_area_eq_thickness_term_add_width_term (phi hs ds : ℝ) (hphi : 0 < phi) (hhs : 0 < hs) (hds : 0 < ds)
    (hne : ds * hs / sin phi ≠ 0) (hne1 : sin phi ≠ 0) :
    (ds + 2 * hs / sin phi) / (ds * hs / sin phi) = sin phi / hs + 2 / ds := by
  field_simp

/-- At the threshold, the line energy minus the work of the stress equals 2 · Ws · ss · (1 − eta/ds) when the front has advanced by eta. It falls linearly with eta and is zero at the far boundary, eta = ds. -/
theorem energy_at_threshold_linear_in_front_advance (ds ss Ws eta : ℝ) (hds : 0 < ds) (hss : 0 < ss) (hWs : 0 < Ws) (heta : 0 < eta) :
    Ws * (eta + 2 * ss) - Ws * (1 / ss + 2 / ds) * ss * eta = 2 * Ws * ss * (1 - eta / ds) := by
  field_simp
  ring

end SlipAcrossAColumnarGrainIn
